import Mathlib

/-!
# Penalty factor of a fixed-slope geminal for a singlet electron pair

A ¹S pair function ψ has a normalised reference Φ with ⟨Φ|ψ⟩ = 1 (atomic units). Its high partial waves are replaced by those of fΦ, where the geminal f(r₁₂) has slope z = df/dr₁₂ at r₁₂ = 0. Let ψ₀(r) and Φ₀(r) be the on-top amplitudes, where both electrons coincide at radius r, and (X,Y) = ∫XY r⁵ dr. Split the deficit as Φ₀ − ψ₀ = m·Φ₀ + D⊥, with (D⊥,Φ₀) = 0. Then m is the mean fractional reduction of the on-top amplitude, and sg, with sg² = (D⊥,D⊥)/(Φ₀,Φ₀), measures its change of shape.

The penalty factor is the ratio of the leading large-l energy increments with and without the geminal. Its form, which follows from Kato's cusp condition, is taken as a premise:

P(z) = ((1 − m − 2z)² + sg²)/((1 − m)² + sg²).
-/

open Real

namespace PenaltyFactorOfAFixedSlope

/-- With no on-top deficit (m = sg = 0), the penalty factor for slope z reduces to (1 − 2z)². -/
theorem penalty_factor_without_on_top_deficit (z : ℝ) (hne : (1 - 0) ^ 2 + 0 ^ 2 ≠ 0) :
    ((1 - 0 - 2 * z) ^ 2 + 0 ^ 2) / ((1 - 0) ^ 2 + 0 ^ 2) = (1 - 2 * z) ^ 2 := by
  ring

/-- At the slope z = 1 − m the penalty factor equals 1, provided its denominator (1 − m)² + sg² is nonzero. -/
theorem penalty_factor_eq_one_at_break_even_slope (m sg : ℝ) (hne : (1 - m) ^ 2 + sg ^ 2 ≠ 0) :
    ((1 - m - 2 * (1 - m)) ^ 2 + sg ^ 2) / ((1 - m) ^ 2 + sg ^ 2) = 1 := by
  field_simp
  ring

end PenaltyFactorOfAFixedSlope
